import Mathlib

/-!
# Gibbs energy of oxidation by steam from formation energies

A solid M is oxidised by steam in the reaction M(s) + 2 H₂O(g) = MO₂(s) + 2 H₂(g) at temperature T. The gases are ideal, and M and MO₂ are pure, separate solids whose chemical potentials do not depend on the choice of standard pressure.

At T and the standard pressure p°, m1, m2 and m3 are the standard chemical potentials of solid M, gaseous O₂ and gaseous H₂. The standard molar Gibbs energies of formation from these three are f1 for MO₂ and f2 for gaseous H₂O. The standard chemical potential of MO₂ is therefore m1 + m2 + f1, and that of H₂O is m3 + m2/2 + f2.

For a change of standard pressure from p° to p′, L = RT ln(p′/p°), where R is the gas constant. L is the amount by which the standard chemical potential of each gas rises.
-/

open Real

namespace GibbsEnergyOfOxidationBySteam

/-- The standard Gibbs energy of the reaction, written with the standard chemical potentials of the four species, equals the formation energy of MO₂ minus twice that of H₂O. -/
theorem standard_reaction_gibbs_eq_formation_gibbs (m1 m2 m3 f1 f2 : ℝ) :
    m1 + m2 + f1 + 2 * m3 - m1 - 2 * (m3 + m2 / 2 + f2) = f1 - 2 * f2 := by
  ring

/-- When the change of standard pressure lowers the formation energy of MO₂ by L and that of H₂O by L/2, the formation energy of MO₂ minus twice that of H₂O stays the same. -/
theorem standard_reaction_gibbs_invariant_under_standard_pressure_change (f1 f2 L : ℝ) :
    f1 - L - 2 * (f2 - L / 2) = f1 - 2 * f2 := by
  ring

end GibbsEnergyOfOxidationBySteam
